import Mathlib

/-!
# Residual charge in a well emptied by diffusion and self-repulsion

Nondegenerate electrons of constant mobility mv leave a well of length Lv and capacitance Cv, reflecting at one end and absorbing at the other, with no applied field inside. Their repulsion raises the potential energy in proportion to the local density. Here qv is the elementary charge, th the thermal energy k_BT and tv the elapsed time.

With Einstein's relation, projecting drift and diffusion onto one cosine mode gives, for the mean electron number N, the model equation dN/dtv = −(N/tauv)(1 + N/Ncv), taken as a premise. The diffusion time is tauv = 4·Lv²·qv/(π²·mv·th), and the characteristic number is Ncv = 3·Cv·th/(2·qv²).

The scaled variables are s = tv/tauv, nsol = N/Ncv and a = N₀/Ncv, with N₀ the initial number. The ceiling on the remaining number is Rv = Ncv/(exp(s) − 1), and nceil = Rv/Ncv. The crossover initial number, divided by Ncv, is ncross = 1/(1 − exp(−s)).
-/

open Real

namespace ResidualChargeInAWellEmptied

/-- For a > 0 and s > 0, the scaled electron number nsol = a·exp(−s)/(1 + a(1 − exp(−s))) satisfies d(nsol)/ds = −nsol(1 + nsol). -/
theorem residue_solves_one_mode_equation (s a nsol : ℝ) (hs : 0 < s) (ha : 0 < a) (hne : 1 + a * (1 - exp (-s)) ≠ 0)
    (ensol : nsol = a * exp (-s) / (1 + a * (1 - exp (-s)))) :
    deriv (fun s ↦ a * exp (-s) / (1 + a * (1 - exp (-s)))) s = (-nsol) * (1 + nsol) := by
  subst ensol
  have hder : HasDerivAt (fun s ↦ a * exp (-s) / (1 + a * (1 - exp (-s)))) _ s :=
    ((hasDerivAt_id' _).fun_neg.exp.const_mul a).fun_div ((((hasDerivAt_id' _).fun_neg.exp.const_sub 1).const_mul a).const_add 1) hne
  rw [hder.deriv]
  field_simp
  ring

/-- At s = 0, the expression for the scaled electron number equals the scaled initial number a. -/
theorem residue_starts_at_initial_number (a : ℝ) (ha : 0 < a) (hne : 1 + a * (1 - exp (-0)) ≠ 0) :
    a * exp (-0) / (1 + a * (1 - exp (-0))) = a := by
  norm_num

/-- The reciprocal of the scaled electron number satisfies the linear equation d(1/nsol)/ds = 1/nsol + 1. -/
theorem reciprocal_residue_obeys_linear_equation (s a nsol : ℝ) (hs : 0 < s) (ha : 0 < a) (hne : 1 + a * (1 - exp (-s)) ≠ 0)
    (hne1 : a * exp (-s) / (1 + a * (1 - exp (-s))) ≠ 0) (hne2 : nsol ≠ 0)
    (ensol : nsol = a * exp (-s) / (1 + a * (1 - exp (-s)))) :
    deriv (fun s ↦ 1 / (a * exp (-s) / (1 + a * (1 - exp (-s))))) s = 1 / nsol + 1 := by
  subst ensol
  have hder : HasDerivAt (fun s ↦ 1 / (a * exp (-s) / (1 + a * (1 - exp (-s))))) _ s :=
    (hasDerivAt_const _ 1).fun_div (((hasDerivAt_id' _).fun_neg.exp.const_mul a).fun_div ((((hasDerivAt_id' _).fun_neg.exp.const_sub 1).const_mul a).const_add 1) hne) hne1
  rw [hder.deriv]
  field_simp
  ring

/-- For a > 0 and s > 0, the scaled electron number can be written with the scaled ceiling and crossover as nsol = nceil/(1 + ncross/a). -/
theorem residue_in_terms_of_ceiling_and_crossover (s a nceil ncross nsol : ℝ) (hs : 0 < s) (ha : 0 < a) (hne : exp s - 1 ≠ 0)
    (hne1 : 1 - exp (-s) ≠ 0) (hne2 : 1 + a * (1 - exp (-s)) ≠ 0) (hne3 : 1 + ncross / a ≠ 0)
    (enceil : nceil = 1 / (exp s - 1)) (encross : ncross = 1 / (1 - exp (-s)))
    (ensol : nsol = a * exp (-s) / (1 + a * (1 - exp (-s)))) :
    nsol = nceil / (1 + ncross / a) := by
  subst ensol encross enceil
  simp only [Real.exp_add, Real.exp_sub, Real.exp_neg]
  field_simp
  ring

/-- The characteristic number times the diffusion time, divided by the elapsed time, equals 6·Cv·Lv²/(π²·mv·qv·tv), which does not contain the thermal energy. -/
theorem thermal_energy_cancels_in_characteristic_number_times_diffusion_time (Lv Cv mv th tv qv Ncv tauv : ℝ) (hLv : 0 < Lv) (hCv : 0 < Cv) (hmv : 0 < mv)
    (hth : 0 < th) (htv : 0 < tv) (hqv : 0 < qv) (eNcv : Ncv = 3 * Cv * th / (2 * qv ^ 2))
    (etauv : tauv = 4 * Lv ^ 2 * qv / (π ^ 2 * mv * th)) :
    Ncv * tauv / tv = 6 * Cv * Lv ^ 2 / (π ^ 2 * mv * qv * tv) := by
  subst etauv eNcv
  field_simp
  ring

/-- At fixed length, mobility, thermal energy and elapsed time, the logarithmic derivative of the ceiling with respect to the capacitance is one: (Cv/Rv)·∂Rv/∂Cv = 1. -/
theorem ceiling_has_capacitance_exponent_one (Lv Cv mv th tv qv Ncv tauv Rv : ℝ) (hLv : 0 < Lv) (hCv : 0 < Cv) (hmv : 0 < mv)
    (hth : 0 < th) (htv : 0 < tv) (hqv : 0 < qv) (hne : exp (tv / tauv) - 1 ≠ 0)
    (hne1 : Rv ≠ 0) (hne2 : exp (tv / (4 * Lv ^ 2 * qv / (π ^ 2 * mv * th))) - 1 ≠ 0)
    (eNcv : Ncv = 3 * Cv * th / (2 * qv ^ 2))
    (etauv : tauv = 4 * Lv ^ 2 * qv / (π ^ 2 * mv * th))
    (eRv : Rv = Ncv / (exp (tv / tauv) - 1)) :
    Cv * deriv (fun Cv ↦ 3 * Cv * th / (2 * qv ^ 2) / (exp (tv / (4 * Lv ^ 2 * qv / (π ^ 2 * mv * th))) - 1)) Cv / Rv = 1 := by
  subst eRv etauv eNcv
  have hder : HasDerivAt (fun Cv ↦ 3 * Cv * th / (2 * qv ^ 2) / (exp (tv / (4 * Lv ^ 2 * qv / (π ^ 2 * mv * th))) - 1)) _ Cv :=
    ((((hasDerivAt_id' _).const_mul 3).mul_const th).div_const (2 * qv ^ 2)).div_const (exp (tv / (4 * Lv ^ 2 * qv / (π ^ 2 * mv * th))) - 1)
  rw [hder.deriv]
  grind

end ResidualChargeInAWellEmptied
